import Mathlib

/-!
# Response of silicon self-diffusion to doping and temperature in a charged-defect model

Silicon self-diffuses by dilute equilibrium vacancies and interstitials, neutral or singly charged. Assume Boltzmann carrier statistics, uniform fully ionised dopants, and doping-independent levels and jump rates; neglect dopant–defect pairs and the defects' share in the charge balance. The self-diffusion coefficient is then D = d0 + dm·exp(−u) + dp·exp(u), where d0, dm, dp are the neutral, negative and positive defects' contributions in intrinsic material. Here exp(−u) = n/nᵢ (electron over intrinsic concentration). Neutrality gives u = arsinh y, with y = N/(2nᵢ) and N the net acceptor concentration; ee also denotes N/(2nᵢ). The minimum of D over doping is d0 + 2√(dm·dp); sf is a factor multiplying dp. For heating from T to T′, bb = 1/(k_BT) − 1/(k_BT′). Assumed Arrhenius laws multiply d0, dm, dp, nᵢ (values at T) by exp(q0·bb), exp(qm·bb), exp(qp·bb), exp(en·bb), with activation energies q0, qm, qp, en.
-/

open Real

namespace ResponseOfSiliconSelfDiffusionTo

/-- At zero net doping, the derivative of the charged defects' contribution to D with respect to ee = N/(2nᵢ) is −(dm − dp). -/
theorem charged_contribution_slope_at_zero_doping (dm dp : ℝ) (hdm : 0 < dm) (hdp : 0 < dp) :
    deriv (fun ee ↦ dm * exp (-arsinh ee) + dp * exp (arsinh ee)) 0 = -(dm - dp) := by
  have hder : HasDerivAt (fun ee ↦ dm * exp (-arsinh ee) + dp * exp (arsinh ee)) _ 0 :=
    ((hasDerivAt_id' _).arsinh.fun_neg.exp.const_mul dm).fun_add ((hasDerivAt_id' _).arsinh.exp.const_mul dp)
  rw [hder.deriv]
  simp
  ring

/-- In p-type material (y > 0), y times the derivative of the charged defects' contribution to D with respect to y equals the positive defects' contribution minus the negative defects' contribution, all multiplied by tanh u, where u = arsinh y. -/
theorem charged_contribution_slope_in_log_doping (dm dp y : ℝ) (hdm : 0 < dm) (hdp : 0 < dp) (hy : 0 < y) :
    y * deriv (fun y ↦ dm * exp (-arsinh y) + dp * exp (arsinh y)) y = (dp * exp (arsinh y) - dm * exp (-arsinh y)) * tanh (arsinh y) := by
  have hder : HasDerivAt (fun y ↦ dm * exp (-arsinh y) + dp * exp (arsinh y)) _ y :=
    ((hasDerivAt_id' _).arsinh.fun_neg.exp.const_mul dm).fun_add ((hasDerivAt_id' _).arsinh.exp.const_mul dp)
  rw [hder.deriv]
  simp
  ring

/-- When dp is multiplied by sf, the minimum value d0 + 2√(dm·dp·sf) of the self-diffusion coefficient has derivative √(dm·dp) with respect to sf at sf = 1. -/
theorem minimum_diffusivity_slope_in_positive_channel_factor (d0 dm dp : ℝ) (hd0 : 0 < d0) (hdm : 0 < dm) (hdp : 0 < dp) :
    deriv (fun sf ↦ d0 + 2 * √(dm * dp * sf)) 1 = √(dm * dp) := by
  have hder : HasDerivAt (fun sf ↦ d0 + 2 * √(dm * dp * sf)) _ 1 :=
    ((((hasDerivAt_id' _).const_mul (dm * dp)).sqrt (by positivity)).const_mul 2).const_add d0
  rw [hder.deriv]
  grind

/-- At fixed net acceptor concentration N > 0, the derivative of D with respect to bb at bb = 0 is the sum of the neutral, negative and positive contributions, each times its activation energy, minus en·(dp·exp(u) − dm·exp(−u))·tanh u. Here u = arsinh y, with y taken at the starting temperature. -/
theorem diffusivity_slope_on_heating_at_fixed_doping (d0 dm dp y q0 qm qp en : ℝ) (hd0 : 0 < d0) (hdm : 0 < dm) (hdp : 0 < dp) (hy : 0 < y)
    (hq0 : 0 < q0) (hqm : 0 < qm) (hqp : 0 < qp) (hen : 0 < en) :
    deriv (fun bb ↦ d0 * exp (q0 * bb) + dm * exp (qm * bb - arsinh (y * exp ((-en) * bb))) + dp * exp (qp * bb + arsinh (y * exp ((-en) * bb)))) 0 = d0 * q0 + dm * exp (-arsinh y) * qm + dp * exp (arsinh y) * qp - en * (dp * exp (arsinh y) - dm * exp (-arsinh y)) * tanh (arsinh y) := by
  have hder : HasDerivAt (fun bb ↦ d0 * exp (q0 * bb) + dm * exp (qm * bb - arsinh (y * exp ((-en) * bb))) + dp * exp (qp * bb + arsinh (y * exp ((-en) * bb)))) _ 0 :=
    ((((hasDerivAt_id' _).const_mul q0).exp.const_mul d0).fun_add ((((hasDerivAt_id' _).const_mul qm).fun_sub (((hasDerivAt_id' _).const_mul (-en)).exp.const_mul y).arsinh).exp.const_mul dm)).fun_add ((((hasDerivAt_id' _).const_mul qp).fun_add (((hasDerivAt_id' _).const_mul (-en)).exp.const_mul y).arsinh).exp.const_mul dp)
  rw [hder.deriv]
  simp
  ring

end ResponseOfSiliconSelfDiffusionTo
